import Mathlib

/-!
# Unity gain of the resistive-load inverter in saturation

An n-channel enhancement transistor has its source at ground, and a load resistor R joins its drain, the output, to the supply voltage Vd. The operation is static, and no current is drawn from the output by a next stage. The overdrive u is the input voltage minus the fixed threshold voltage, so a derivative with respect to u is also one with respect to the input voltage. In saturation the drain current is k·u²/2, where k is the transconductance parameter. With a = k·R, an inverse voltage, the output voltage in saturation is Vd − a·u²/2.
-/

open Real

namespace UnityGainOfTheResistiveLoad

/-- For positive overdrive u, the derivative of the saturation expression for the output voltage with respect to the overdrive is −a·u. -/
theorem deriv_saturation_output_eq_neg_a_mul_overdrive (a Vd u : ℝ) (ha : 0 < a) (hVd : 0 < Vd) (hu : 0 < u) :
    deriv (fun u ↦ Vd - a * u ^ 2 / 2) u = (-a) * u := by
  have hder : HasDerivAt (fun u ↦ Vd - a * u ^ 2 / 2) _ u :=
    ((((hasDerivAt_id' _).fun_pow 2).const_mul a).div_const 2).const_sub Vd
  rw [hder.deriv]
  ring

/-- At the overdrive 1/a, the saturation expression for the output voltage has slope −1 with respect to the overdrive. -/
theorem deriv_saturation_output_at_inv_a_eq_neg_one (a Vd : ℝ) (ha : 0 < a) (hVd : 0 < Vd) :
    deriv (fun u ↦ Vd - a * u ^ 2 / 2) (1 / a) = -1 := by
  have hder : HasDerivAt (fun u ↦ Vd - a * u ^ 2 / 2) _ (1 / a) :=
    ((((hasDerivAt_id' _).fun_pow 2).const_mul a).div_const 2).const_sub Vd
  rw [hder.deriv]
  grind

end UnityGainOfTheResistiveLoad
